import Mathlib

/-!
# Pair recombination of interstitials and vacancies in silicon

In a closed, uniform silicon region, interstitials and vacancies form and annihilate only in pairs. Their concentrations x (interstitials) and y (vacancies) both change at the rate −k(xy − Q), with constant recombination coefficient k and equilibrium product Q. The difference dg = x − y is therefore conserved. Sg stands for √(dg² + 4Q), and Cg = (dg + Sg)/2 is the steady-state interstitial concentration.

In a special case, both defects have the same equilibrium concentration C*, and the interstitials start at C*, the vacancies at 5/2 C*. Here u and v are the interstitial and vacancy concentrations divided by C*, and tau is the time multiplied by k C*.
-/

open Real

namespace PairRecombinationOfInterstitialsAndVacancies

/-- The scaled interstitial concentration u = (3 + 2 exp(−5 tau/2)) / (6 − exp(−5 tau/2)), together with v = u + 3/2, satisfies the pair-recombination rate equation du/dtau = −(uv − 1). -/
theorem interstitial_solution_satisfies_rate_equation (tau u v : ℝ) (htau : 0 < tau) (hne : 6 - exp ((-5) * tau / 2) ≠ 0)
    (eu : u = (3 + 2 * exp ((-5) * tau / 2)) / (6 - exp ((-5) * tau / 2)))
    (ev : v = u + 3 / 2) :
    deriv (fun tau ↦ (3 + 2 * exp ((-5) * tau / 2)) / (6 - exp ((-5) * tau / 2))) tau = -(u * v - 1) := by
  subst ev eu
  have hder : HasDerivAt (fun tau ↦ (3 + 2 * exp ((-5) * tau / 2)) / (6 - exp ((-5) * tau / 2))) _ tau :=
    (((((hasDerivAt_id' _).const_mul (-5)).div_const 2).exp.const_mul 2).const_add 3).fun_div ((((hasDerivAt_id' _).const_mul (-5)).div_const 2).exp.const_sub 6) hne
  rw [hder.deriv]
  grind

/-- With the difference between the interstitial and vacancy concentrations held fixed, the derivative of the net pair-reaction rate with respect to the interstitial concentration is −k Sg at the steady-state value Cg. -/
theorem rate_derivative_at_steady_state (x y k Q dg Sg Cg : ℝ) (hx : 0 < x) (hy : 0 < y) (hk : 0 < k) (hQ : 0 < Q)
    (edg : dg = x - y) (eSg : Sg = √(dg ^ 2 + 4 * Q)) (eCg : Cg = (dg + Sg) / 2) :
    deriv (fun z ↦ (-k) * (z * (z - (x - y)) - Q)) Cg = (-k) * Sg := by
  subst eCg eSg edg
  have hder : HasDerivAt (fun z ↦ (-k) * (z * (z - (x - y)) - Q)) _ ((x - y + √((x - y) ^ 2 + 4 * Q)) / 2) :=
    (((hasDerivAt_id' _).fun_mul ((hasDerivAt_id' _).sub_const (x - y))).sub_const Q).const_mul (-k)
  rw [hder.deriv]
  ring

end PairRecombinationOfInterstitialsAndVacancies
